import Mathlib

/-!
# Lucky-drift probability of reaching the impact-ionisation threshold

An electron starts at rest in a uniform field E and gains energy qEz (q is the elementary charge) over an advance z along the force. It reaches the impact-ionisation threshold E_i at L = E_i/(qE). Initially ballistic, it has probability dz/la per interval dz of a momentum-relaxing collision, which costs no energy and leaves it drifting. Only while drifting does it undergo energy relaxation, with probability dz/lb, which ends the attempt. These probabilities are independent of history. The momentum relaxation length la and energy relaxation length lb are constants, with r = la/lb, u = L/la and s = z/la. The probabilities of reaching threshold in the ballistic and drifting states are p1 = exp(−u) and p2 = [exp(−ru) − exp(−u)]/(1 − r). The overall probability of reaching threshold is Pf = [exp(−ru) − r·exp(−u)]/(1 − r). The theorems take these closed forms as given.
-/

open Real

namespace LuckyDriftProbabilityOfReachingThe

/-- The ballistic probability p1 = exp(−u) satisfies dp1/du = −p1. -/
theorem ballistic_probability_satisfies_rate_equation (u p1 : ℝ) (hu : 0 < u) (ep1 : p1 = exp (-u)) :
    deriv (fun u ↦ exp (-u)) u = -p1 := by
  subst ep1
  have hder : HasDerivAt (fun u ↦ exp (-u)) _ u :=
    (hasDerivAt_id' _).fun_neg.exp
  rw [hder.deriv]
  ring

/-- For r ≠ 1, the drifting probability p2 satisfies dp2/du = p1 − r·p2. -/
theorem drifting_probability_satisfies_rate_equation (u r p1 p2 : ℝ) (hu : 0 < u) (hr : 0 < r) (hne : 1 - r ≠ 0) (ep1 : p1 = exp (-u))
    (ep2 : p2 = (exp ((-r) * u) - exp (-u)) / (1 - r)) :
    deriv (fun u ↦ (exp ((-r) * u) - exp (-u)) / (1 - r)) u = p1 - r * p2 := by
  subst ep2 ep1
  have hder : HasDerivAt (fun u ↦ (exp ((-r) * u) - exp (-u)) / (1 - r)) _ u :=
    (((hasDerivAt_id' _).const_mul (-r)).exp.fun_sub (hasDerivAt_id' _).fun_neg.exp).div_const (1 - r)
  rw [hder.deriv]
  field_simp
  ring

/-- For r ≠ 1, the ballistic and drifting probabilities p1 and p2 add up to the probability Pf of reaching threshold. -/
theorem ballistic_plus_drifting_eq_threshold_probability (u r Pf p1 p2 : ℝ) (hu : 0 < u) (hr : 0 < r) (hne : 1 - r ≠ 0)
    (ePf : Pf = (exp ((-r) * u) - r * exp (-u)) / (1 - r)) (ep1 : p1 = exp (-u))
    (ep2 : p2 = (exp ((-r) * u) - exp (-u)) / (1 - r)) :
    p1 + p2 = Pf := by
  subst ep2 ep1 ePf
  field_simp
  ring

/-- For r ≠ 1, the derivative of the threshold probability Pf with respect to the scaled threshold distance u is −r·p2. -/
theorem threshold_probability_deriv_eq_neg_r_mul_drifting (u r p2 : ℝ) (hu : 0 < u) (hr : 0 < r) (hne : 1 - r ≠ 0)
    (ep2 : p2 = (exp ((-r) * u) - exp (-u)) / (1 - r)) :
    deriv (fun u ↦ (exp ((-r) * u) - r * exp (-u)) / (1 - r)) u = (-r) * p2 := by
  subst ep2
  have hder : HasDerivAt (fun u ↦ (exp ((-r) * u) - r * exp (-u)) / (1 - r)) _ u :=
    (((hasDerivAt_id' _).const_mul (-r)).exp.fun_sub ((hasDerivAt_id' _).fun_neg.exp.const_mul r)).div_const (1 - r)
  rw [hder.deriv]
  ring

/-- The expression z²/(L·lb), which is the integrated energy relaxation rate when 1/lb is replaced by 2z/(L·lb), equals r·s²/u on substituting z = s·la, L = u·la and r = la/lb. -/
theorem quadratic_relaxation_exponent_in_scaled_variables (u s la lb : ℝ) (hu : 0 < u) (hs : 0 < s) (hla : 0 < la) (hlb : 0 < lb) :
    (s * la) ^ 2 / (u * la * lb) = la / lb * s ^ 2 / u := by
  field_simp

end LuckyDriftProbabilityOfReachingThe
